import Mathlib

/-!
# Klein–Gordon particle at a rectangular barrier: wave numbers and matching at one edge

A spinless relativistic particle meets a static rectangular electrostatic barrier at normal incidence. In units ħ = c = 1, its wave ψ(x) obeys the Klein–Gordon equation ψ″ + [(En − V)² − ms²]ψ = 0. Here ms is the particle's mass, En its total energy including rest energy, and V the potential energy, equal to the barrier height Vs inside and zero outside. The wave numbers k outside and q inside satisfy k² = En² − ms² and q² = (En − Vs)² − ms². Both ψ and ψ′ are continuous at the edges. For a single edge at x = 0, the wave is exp(ikx) + rho·exp(−ikx) outside and (1 + rho)·exp(iqx) inside, where rho is the reflection amplitude and 1 + rho the entry amplitude.
-/

open Real

namespace KleinGordonParticleAtARectangular

/-- For positive mass, barrier height and total energy, the squared wave number outside the barrier, En² − ms², minus the one inside, (En − Vs)² − ms², equals Vs(2En − Vs). -/
theorem difference_of_squared_wave_numbers (ms Vs En : ℝ) (hms : 0 < ms) (hVs : 0 < Vs) (hEn : 0 < En) :
    En ^ 2 - ms ^ 2 - ((En - Vs) ^ 2 - ms ^ 2) = Vs * (2 * En - Vs) := by
  ring

/-- For real positive wave numbers k and q, the reflection amplitude rho = (k − q)/(k + q) satisfies k(1 − rho) = q(1 + rho), the condition that ψ′ is continuous at a single edge. -/
theorem step_reflection_amplitude_satisfies_derivative_matching (k q rho : ℝ) (hk : 0 < k) (hq : 0 < q) (erho : rho = (k - q) / (k + q)) :
    k * (1 - rho) = q * (1 + rho) := by
  subst erho
  field_simp
  ring

end KleinGordonParticleAtARectangular
